import Mathlib

/-!
# Reversible and resistive heat of a battery cell

A battery cell has one cell reaction at constant pressure and uniform composition. At temperature th, its reaction enthalpy is dH = h0 + cr·th and its reaction entropy is dS = s0 + cr·log th, with constant h0, s0 and reaction heat capacity cr. The charge passed per unit reaction extent is nf, and Ut is the open-circuit voltage.

The cell is charged with a current of magnitude ii through a constant resistance rr. At a fixed cell temperature, ev is minus that temperature times the temperature derivative of the open-circuit voltage, and the heat generation rate is ii²·rr − ii·ev.

When the cell temperature varies with time tm, ii is constant and so is ss, minus the temperature derivative of the open-circuit voltage. The cell has heat capacity cc and thermal conductance kk to surroundings at temperature ta. The cell temperature is ta + dv, and qs is the heat generation rate at ta.
-/

open Real

namespace ReversibleAndResistiveHeatOfA

/-- For a reaction with constant reaction heat capacity, the temperature derivative of the open-circuit voltage times the charge per unit reaction extent equals the reaction entropy. -/
theorem nf_mul_voltage_temperature_derivative_eq_reaction_entropy (th h0 s0 cr nf dS : ℝ) (hth : 0 < th) (hh0 : 0 < h0) (hs0 : 0 < s0) (hcr : 0 < cr)
    (hnf : 0 < nf) (edS : dS = s0 + cr * log th) :
    nf * deriv (fun th ↦ (-(h0 + cr * th - th * (s0 + cr * log th))) / nf) th = dS := by
  subst edS
  have hder : HasDerivAt (fun th ↦ (-(h0 + cr * th - th * (s0 + cr * log th))) / nf) _ th :=
    ((((hasDerivAt_id' _).const_mul cr).const_add h0).fun_sub ((hasDerivAt_id' _).fun_mul ((((hasDerivAt_id' _).log (by positivity)).const_mul cr).const_add s0))).fun_neg.div_const nf
  rw [hder.deriv]
  field_simp
  ring

/-- For the same reaction, the open-circuit voltage minus temperature times its temperature derivative equals minus the reaction enthalpy divided by the charge per unit reaction extent. -/
theorem thermoneutral_potential_eq_neg_enthalpy_div_charge (th h0 s0 cr nf dH dS Ut : ℝ) (hth : 0 < th) (hh0 : 0 < h0) (hs0 : 0 < s0) (hcr : 0 < cr)
    (hnf : 0 < nf) (edH : dH = h0 + cr * th) (edS : dS = s0 + cr * log th)
    (eUt : Ut = (-(dH - th * dS)) / nf) :
    Ut - th * deriv (fun th ↦ (-(h0 + cr * th - th * (s0 + cr * log th))) / nf) th = (-dH) / nf := by
  subst eUt edS edH
  have hder : HasDerivAt (fun th ↦ (-(h0 + cr * th - th * (s0 + cr * log th))) / nf) _ th :=
    ((((hasDerivAt_id' _).const_mul cr).const_add h0).fun_sub ((hasDerivAt_id' _).fun_mul ((((hasDerivAt_id' _).log (by positivity)).const_mul cr).const_add s0))).fun_neg.div_const nf
  rw [hder.deriv]
  field_simp
  ring

/-- At fixed cell temperature, the derivative of the heat generation rate with respect to the charging current is zero at ev/(2·rr), half the current at which resistive and entropic heat cancel. -/
theorem heat_rate_stationary_at_half_crossover_current (rr ev : ℝ) (hrr : 0 < rr) (hev : 0 < ev) :
    deriv (fun ii ↦ ii ^ 2 * rr - ii * ev) (ev / (2 * rr)) = 0 := by
  have hder : HasDerivAt (fun ii ↦ ii ^ 2 * rr - ii * ev) _ (ev / (2 * rr)) :=
    (((hasDerivAt_id' _).fun_pow 2).mul_const rr).fun_sub ((hasDerivAt_id' _).mul_const ev)
  rw [hder.deriv]
  grind

/-- At the charging current ev/(2·rr), the heat generation rate is −ev²/(4·rr). -/
theorem heat_rate_at_half_crossover_current (rr ev : ℝ) (hrr : 0 < rr) (hev : 0 < ev) :
    (ev / (2 * rr)) ^ 2 * rr - ev / (2 * rr) * ev = (-ev ^ 2) / (4 * rr) := by
  field_simp
  ring

/-- The exponential expression for the temperature difference dv satisfies the heat balance of the cell: the heat capacity times its time derivative equals the heat generation rate at the current cell temperature minus the heat flow to the surroundings. -/
theorem exponential_temperature_difference_satisfies_heat_balance (ii rr tm cc kk ss ta qs dv : ℝ) (hii : 0 < ii) (hrr : 0 < rr) (htm : 0 < tm)
    (hcc : 0 < cc) (hkk : 0 < kk) (hss : 0 < ss) (hta : 0 < ta)
    (eqs : qs = ii ^ 2 * rr - ii * ss * ta)
    (edv : dv = qs / (kk + ii * ss) * (1 - exp ((-(kk + ii * ss)) * tm / cc))) :
    cc * deriv (fun tm ↦ (ii ^ 2 * rr - ii * ss * ta) / (kk + ii * ss) * (1 - exp ((-(kk + ii * ss)) * tm / cc))) tm = ii ^ 2 * rr - ii * ss * (ta + dv) - kk * dv := by
  subst edv eqs
  have hder : HasDerivAt (fun tm ↦ (ii ^ 2 * rr - ii * ss * ta) / (kk + ii * ss) * (1 - exp ((-(kk + ii * ss)) * tm / cc))) _ tm :=
    ((((hasDerivAt_id' _).const_mul (-(kk + ii * ss))).div_const cc).exp.const_sub 1).const_mul ((ii ^ 2 * rr - ii * ss * ta) / (kk + ii * ss))
  rw [hder.deriv]
  field_simp
  ring

end ReversibleAndResistiveHeatOfA
